import Mathlib

/-!
# Freezing of multifractal exponents for random hopping on a π-flux lattice

On a square lattice of side L with half a flux quantum per plaquette, the hopping between a site a of sublattice A and a site b of sublattice B carries a random factor exp(u_b − u_a). The field u is Gaussian with variance g ln L to leading order. Here g = Dl/(2π), and Dl is the variance of the equivalent random vector potential.

For L a multiple of 4, a zero mode on the A sites with even coordinates has |ψ|² = exp(2u)/Z(1), where Z(q) sums exp(2qu) over these sites. Typically Z(q) ~ L^ζ(q) and Σ|ψ|^(2q) ~ L^(−τ), with τ = qζ(1) − ζ(q). For q > 0, ζ(q) is 2 + 2gq² (unfrozen) if q√g ≤ 1 and 4√g q (frozen) otherwise. The power to which a sum is raised before averaging is th.
-/

open Real

namespace FreezingOfMultifractalExponentsForRandom

/-- The expression 2/th + 2g·th·q², which is an upper bound on ζ(q) when 0 < th ≤ 1, has zero derivative with respect to th at th = 1/(q√g). -/
theorem moment_exponent_stationary_at_inv_q_sqrt_g (q g : ℝ) (hq : 0 < q) (hg : 0 < g) :
    deriv (fun th ↦ 2 / th + 2 * g * th * q ^ 2) (1 / (q * √g)) = 0 := by
  have hder : HasDerivAt (fun th ↦ 2 / th + 2 * g * th * q ^ 2) _ (1 / (q * √g)) :=
    ((hasDerivAt_const _ 2).fun_div (hasDerivAt_id' _) (by positivity)).fun_add (((hasDerivAt_id' _).const_mul (2 * g)).mul_const (q ^ 2))
  rw [hder.deriv]
  grind

/-- At th = 1/(q√g), the expression 2/th + 2g·th·q² equals 4√g q. -/
theorem moment_exponent_at_stationary_point (q g : ℝ) (hq : 0 < q) (hg : 0 < g) :
    2 / (1 / (q * √g)) + 2 * g * (1 / (q * √g)) * q ^ 2 = 4 * √g * q := by
  field_simp
  rw [Real.sq_sqrt (by positivity)]
  ring

/-- The expression 2qγ + 2 − γ²/(2g), which is a lower bound on ζ(q) when 0 < γ < 2√g, equals 2 + 2gq² at γ = 2qg. It comes from the sites with u ≥ γ ln L. -/
theorem high_point_exponent_at_two_q_g (q g : ℝ) (hq : 0 < q) (hg : 0 < g) :
    2 * q * (2 * q * g) + 2 - (2 * q * g) ^ 2 / (2 * g) = 2 + 2 * g * q ^ 2 := by
  field_simp
  ring

/-- At the endpoint γ = 2√g, the expression 2qγ + 2 − γ²/(2g) equals 4√g q. -/
theorem high_point_exponent_at_two_sqrt_g (q g : ℝ) (hq : 0 < q) (hg : 0 < g) :
    2 * q * (2 * √g) + 2 - (2 * √g) ^ 2 / (2 * g) = 4 * √g * q := by
  field_simp
  rw [Real.sq_sqrt (by positivity)]
  ring

/-- With the unfrozen forms of both ζ(1) and ζ(q), the exponent τ = qζ(1) − ζ(q) equals (q − 1)(2 − q·Dl/π). -/
theorem tau_of_unfrozen_norm_and_unfrozen_moment (q Dl : ℝ) (hq : 0 < q) (hDl : 0 < Dl) :
    q * (2 + 2 * Dl / (2 * π)) - (2 + 2 * q ^ 2 * Dl / (2 * π)) = (q - 1) * (2 - q * Dl / π) := by
  ring

/-- With the unfrozen form ζ(1) = 2 + 2g and the frozen form ζ(q) = 4√g q, the exponent τ = qζ(1) − ζ(q) equals 2q(1 − √g)². -/
theorem tau_of_unfrozen_norm_and_frozen_moment (q g : ℝ) (hq : 0 < q) (hg : 0 < g) :
    q * (2 + 2 * g) - 4 * √g * q = 2 * q * (1 - √g) ^ 2 := by
  grind

/-- With the frozen form ζ(1) = 4√g and the unfrozen form ζ(q) = 2 + 2gq², the exponent τ = qζ(1) − ζ(q) equals −2(1 − √g q)². -/
theorem tau_of_frozen_norm_and_unfrozen_moment (q g : ℝ) (hq : 0 < q) (hg : 0 < g) :
    4 * √g * q - (2 + 2 * g * q ^ 2) = (-2) * (1 - √g * q) ^ 2 := by
  grind

/-- The exponent 4 − 2th + 4g·th² divided by 2th equals 2/th + 2g·th − 1. When 0 < th ≤ 1, this is an upper bound on the exponent z with which the lowest positive level scales as L^(−z), for L equal to 2 modulo 4. -/
theorem level_exponent_bound_from_inverse_moment (g th : ℝ) (hg : 0 < g) (hth : 0 < th) :
    (4 - 2 * th + 4 * g * th ^ 2) / (2 * th) = 2 / th + 2 * g * th - 1 := by
  field_simp
  ring

end FreezingOfMultifractalExponentsForRandom
